import Mathlib

/-!
# Stripe modes of a ferroelectric film between dielectric layers

A ferroelectric film fills |z| < ts/2. On each face, a dielectric of thickness ds and relative permittivity ed separates it from a grounded electrode. There is no free charge. The polarisation P points along z, with energy density ½a·P² + ½gs·(∂P/∂x)², where x is the lateral coordinate and gs the gradient coefficient. The film's background relative permittivities along x and z are ex and ez; e0 is the vacuum permittivity. A stripe mode has wavenumbers q along x and k along z.

The following are taken as given. In the film, the unit-amplitude potential φ = cos(qx)·sin(kz) corresponds by Gauss's law to P = (e0·(ex·q²+ez·k²)/k)·cos(qx)·cos(kz), and the electric displacement is Dz = −e0·ez·∂φ/∂z + P. In the upper dielectric, φ ∝ sinh(q(ts/2+ds−z)) and Dz = −e0·ed·∂φ/∂z. The mode's instability threshold is a = −gs·q² − k²/(e0·(ex·q²+ez·k²)).
-/

open Real

namespace StripeModesOfAFerroelectricFilm

/-- For the stripe mode inside the film, the displacement Dz = −e0·ez·∂φ/∂z + P equals e0·ex·(q²/k²)·∂φ/∂z. -/
theorem film_displacement_proportional_to_potential_gradient (x z q k ex ez e0 : ℝ) (hx : 0 < x) (hz : 0 < z) (hq : 0 < q) (hk : 0 < k) (hex : 0 < ex)
    (hez : 0 < ez) (he0 : 0 < e0) :
    (-e0) * ez * deriv (fun z ↦ cos (q * x) * sin (k * z)) z + e0 * (ex * q ^ 2 + ez * k ^ 2) / k * cos (q * x) * cos (k * z) = e0 * ex * q ^ 2 / k ^ 2 * deriv (fun z ↦ cos (q * x) * sin (k * z)) z := by
  have hder : HasDerivAt (fun z ↦ cos (q * x) * sin (k * z)) _ z :=
    ((hasDerivAt_id' _).const_mul k).sin.const_mul (cos (q * x))
  rw [hder.deriv]
  field_simp
  ring

/-- For the potential profile sinh(q(ts/2+ds−z)) in the upper dielectric, the ratio Dz/φ at the interface z = ts/2 equals e0·ed·q/tanh(q·ds). -/
theorem dielectric_displacement_to_potential_ratio_at_interface (q ed e0 ts ds : ℝ) (hq : 0 < q) (hed : 0 < ed) (he0 : 0 < e0) (hts : 0 < ts)
    (hds : 0 < ds) (hne : sinh (q * (ts / 2 + ds - ts / 2)) ≠ 0) :
    (-e0) * ed * deriv (fun z ↦ sinh (q * (ts / 2 + ds - z))) (ts / 2) / sinh (q * (ts / 2 + ds - ts / 2)) = e0 * ed * q / tanh (q * ds) := by
  have hder : HasDerivAt (fun z ↦ sinh (q * (ts / 2 + ds - z))) _ (ts / 2) :=
    (((hasDerivAt_id' _).const_sub (ts / 2 + ds)).const_mul q).sinh
  rw [hder.deriv]
  simp only [Real.sinh_eq, Real.cosh_eq, Real.tanh_eq_sinh_div_cosh]
  field_simp
  ring

/-- At fixed lateral wavenumber q, the derivative of the threshold a with respect to k is −2k·ex·q²/(e0·(ex·q²+ez·k²)²). -/
theorem threshold_derivative_in_normal_wavenumber (q k ex ez e0 gs : ℝ) (hq : 0 < q) (hk : 0 < k) (hex : 0 < ex) (hez : 0 < ez)
    (he0 : 0 < e0) (hgs : 0 < gs) :
    deriv (fun k ↦ (-gs) * q ^ 2 - k ^ 2 / (e0 * (ex * q ^ 2 + ez * k ^ 2))) k = (-2) * k * ex * q ^ 2 / (e0 * (ex * q ^ 2 + ez * k ^ 2) ^ 2) := by
  have hder : HasDerivAt (fun k ↦ (-gs) * q ^ 2 - k ^ 2 / (e0 * (ex * q ^ 2 + ez * k ^ 2))) _ k :=
    (((hasDerivAt_id' _).fun_pow 2).fun_div (((((hasDerivAt_id' _).fun_pow 2).const_mul ez).const_add (ex * q ^ 2)).const_mul e0) (by positivity)).const_sub ((-gs) * q ^ 2)
  rw [hder.deriv]
  field_simp
  ring

end StripeModesOfAFerroelectricFilm
